import Mathlib

/-!
# The Lorentz-Lorenz relation and the sensitivity of refractive index to density

An isotropic, transparent, non-magnetic oxide is modelled as point dipoles, one per formula unit, each responding to the local field E + P/(3·e0), with E the macroscopic field and P the polarization. In SI units, e0 is the vacuum permittivity, al the polarizability of a formula unit, Nd the number of units per volume, n the refractive index and nsq its square. Combining P = Nd·al·(E + P/(3·e0)) with P = e0·(nsq − 1)·E gives the expression for nsq assumed in the first theorem.

At constant polarizability, the Lorentz-Lorenz relation gives dn/dρ = (n² − 1)(n² + 2)/(6nρ), where ρ is the mass density. A law with n − 1 proportional to ρ has slope (n − 1)/ρ. At equal n and ρ, the ratio of the first slope to the second is (n + 1)(n² + 2)/(6n), which the second theorem rewrites.
-/

open Real

namespace TheLorentzLorenzRelationAndThe

/-- For positive e0, al and Nd, if the squared index is nsq = 1 + (Nd·al/e0)/(1 − Nd·al/(3·e0)), then (nsq − 1)/(nsq + 2) = Nd·al/(3·e0). The denominators 1 − Nd·al/(3·e0) and nsq + 2 are assumed nonzero. -/
theorem lorentz_lorenz_relation_from_local_field_index (e0 al Nd nsq : ℝ) (he0 : 0 < e0) (hal : 0 < al) (hNd : 0 < Nd)
    (hne : 1 - Nd * al / (3 * e0) ≠ 0) (hne1 : nsq + 2 ≠ 0)
    (ensq : nsq = 1 + Nd * al / e0 / (1 - Nd * al / (3 * e0))) :
    (nsq - 1) / (nsq + 2) = Nd * al / (3 * e0) := by
  subst ensq
  grind

/-- For a positive refractive index n, the expression (n + 1)(n² + 2)/(6n) for the ratio of the Lorentz-Lorenz slope to the slope of the proportional law equals 1 + (n − 1)(n² + 2n − 2)/(6n). -/
theorem slope_ratio_eq_one_plus_correction (n : ℝ) (hn : 0 < n) :
    (n + 1) * (n ^ 2 + 2) / (6 * n) = 1 + (n - 1) * (n ^ 2 + 2 * n - 2) / (6 * n) := by
  field_simp
  ring

end TheLorentzLorenzRelationAndThe
